import Mathlib

/-!
# Dendrite growth across a liquid gap with a resistive film on the anode

A flat copper dendrite front grows from the cathode towards the anode through a conducting liquid, under a constant applied voltage V. The initial gap is L and the remaining gap is s. The dendrite has no resistance, and the liquid has uniform, constant conductivity sigma. The front moves at b times the field in the remaining gap, with b a constant growth coefficient.

Without a film, the field is V/s, the front reaches position x after the time (L·x − x²/2)/(b·V), and it bridges the gap after L²/(2·b·V). A film on the anode, with resistance r for unit area, carries the same current density as the liquid. The length lam = sigma·r is the thickness of liquid with the same resistance as the film. With the film, the field is V/(s + lam).
-/

open Real

namespace DendriteGrowthAcrossALiquidGap

/-- Without a film, at the front position x = L·(1 − 1/√2), the elapsed time multiplied by b·V, which is L·x − x²/2, equals L²/4. This is half of its value at bridging. -/
theorem half_time_position_without_film (L : ℝ) (hL : 0 < L) :
    L * (L * (1 - 1 / √2)) - (L * (1 - 1 / √2)) ^ 2 / 2 = L ^ 2 / 4 := by
  grind

/-- With the field V/(s + sigma·r) in the liquid, the voltage across the film and the voltage across the remaining gap add up to the applied voltage V. -/
theorem film_and_liquid_voltages_sum_to_applied_voltage (V s r sigma : ℝ) (hV : 0 < V) (hs : 0 < s) (hr : 0 < r) (hsigma : 0 < sigma) :
    r * sigma * (V / (s + sigma * r)) + V / (s + sigma * r) * s = V := by
  field_simp
  ring

/-- The derivative of the front speed b·V/(s + lam) with respect to lam, at fixed remaining gap s and taken at lam = 0, is −b·V/s². -/
theorem deriv_front_speed_wrt_film_length_at_zero (V b s : ℝ) (hV : 0 < V) (hb : 0 < b) (hs : 0 < s) (hne : s + 0 ≠ 0) :
    deriv (fun lam ↦ b * V / (s + lam)) 0 = (-b) * V / s ^ 2 := by
  have hder : HasDerivAt (fun lam ↦ b * V / (s + lam)) _ 0 :=
    (hasDerivAt_const _ (b * V)).fun_div ((hasDerivAt_id' _).const_add s) (by positivity)
  rw [hder.deriv]
  ring

end DendriteGrowthAcrossALiquidGap
